import Mathlib

/-!
# Algebraic steps for the Yang–Sasaki bound on the largest geminal occupation

N = 2n fermions occupy 2p spin orbitals, grouped into p two-orbital levels (1 ≤ n ≤ p). Their two-particle density matrix Γ has trace N(N−1)/2. A normalised geminal has level amplitudes gₖ in its paired orbital basis; x is the state's average of Σgₖ², summed over doubly occupied levels.

The following are taken as given. Two Cauchy–Schwarz estimates bound the geminal's occupation by (p−n+1)x and by n−(n−1)x. They lead to the Yang–Sasaki bound Λ = n(p−n+1)/p on the largest eigenvalue of Γ. In the equal-amplitude pair state with p ≥ 2, Γ has the eigenvalue Λ once; the remaining eigenvalues equal μ = n(n−1)/(p(p−1)), with p−1 belonging to orbital pairs within a level and 2p(p−1) to pairs from different levels. A Slater determinant has largest eigenvalue 1.

The theorems are algebraic identities with p, n and x positive real numbers.
-/

open Real

namespace AlgebraicStepsForTheYangSasaki

/-- The first estimate (p−n+1)x multiplied by n−1, plus the second estimate n−(n−1)x multiplied by p−n+1, equals n(p−n+1), independent of x. -/
theorem weighted_sum_of_occupation_estimates_eliminates_x (p n x : ℝ) (hp : 0 < p) (hn : 0 < n) (hx : 0 < x) :
    (n - 1) * (p - n + 1) * x + (p - n + 1) * (n - (n - 1) * x) = n * (p - n + 1) := by
  ring

/-- For p(p−1) ≠ 0, the pair-state eigenvalue Λ plus (p−1)+2p(p−1) times the eigenvalue μ equals n(2n−1), which is the trace N(N−1)/2. -/
theorem pair_state_eigenvalues_sum_to_trace (p n : ℝ) (hp : 0 < p) (hn : 0 < n) (hne : p * (p - 1) ≠ 0) :
    n * (p - n + 1) / p + (p - 1 + 2 * p * (p - 1)) * n * (n - 1) / (p * (p - 1)) = n * (2 * n - 1) := by
  grind

/-- The bound Λ = n(p−n+1)/p minus the determinant's largest geminal occupation 1 equals (n−1)(p−n)/p. -/
theorem bound_minus_determinant_occupation (p n : ℝ) (hp : 0 < p) (hn : 0 < n) :
    n * (p - n + 1) / p - 1 = (n - 1) * (p - n) / p := by
  field_simp
  ring

end AlgebraicStepsForTheYangSasaki
